import Mathlib

/-!
# Arrhenius temperature dependence of silicon etching in KOH

A silicon wafer is etched in KOH solution, and its temperature varies from place to place. The etch is taken to be reaction-limited: each face recedes at a rate proportional to the Arrhenius factor exp(−Es/(ks·Ts)), with the same constants everywhere and at all times. Es is the activation energy and ks the Boltzmann constant. Ts is the absolute temperature; where two positions are compared, it is the temperature midway between the hottest and the coldest position on the wafer. ds is the temperature of the hottest position minus that of the coldest, so the coldest position is at Ts − ds/2.
-/

open Real

namespace ArrheniusTemperatureDependenceOfSiliconEtching

/-- The derivative of the Arrhenius factor exp(−Es/(ks·Ts)) with respect to the temperature Ts is the factor itself times Es/(ks·Ts²). -/
theorem deriv_arrhenius_factor_wrt_temperature (Es ks Ts : ℝ) (hEs : 0 < Es) (hks : 0 < ks) (hTs : 0 < Ts) :
    deriv (fun Ts ↦ exp ((-Es) / (ks * Ts))) Ts = exp ((-Es) / (ks * Ts)) * Es / (ks * Ts ^ 2) := by
  have hder : HasDerivAt (fun Ts ↦ exp ((-Es) / (ks * Ts))) _ Ts :=
    ((hasDerivAt_const _ (-Es)).fun_div ((hasDerivAt_id' _).const_mul ks) (by positivity)).exp
  rw [hder.deriv]
  field_simp
  ring

/-- The reciprocal of the mid temperature minus the reciprocal of the coldest temperature equals −ds/(2·Ts·(Ts − ds/2)). -/
theorem inv_mid_temperature_sub_inv_coldest_temperature (Ts ds : ℝ) (hTs : 0 < Ts) (hds : 0 < ds) (hne : Ts - ds / 2 ≠ 0)
    (hne1 : 2 * Ts * (Ts - ds / 2) ≠ 0) :
    1 / Ts - 1 / (Ts - ds / 2) = (-ds) / (2 * Ts * (Ts - ds / 2)) := by
  grind

end ArrheniusTemperatureDependenceOfSiliconEtching
